import Mathlib

/-!
# Collisions in a three-grating sodium interferometer: phase shift and visibility

Sodium atoms of mass m1 cross three equally spaced gratings of wave number Kg (2π over the period) in nitrogen gas. The flight time between neighbouring gratings is tau; hb is ħ. Transverse displacements δ₁, δ₂, δ₃ of the atom at the gratings change the fringe phase by Kg·(δ₁ − 2δ₂ + δ₃). A collision at time t after the first grating, before the second, transfers transverse momentum hb·q, giving δ₁ = 0, δ₂ = hb·q·(tau − t)/m1 and δ₃ = hb·q·(2·tau − t)/m1. The path separation at that time is hb·Kg·t/m1.

Collisions occur independently, with mean number Nc per flight. Scattered atoms are assumed to contribute no fringe and are counted with probability ff relative to unscattered ones. The visibility relative to its value without gas is then V/V₀ = exp(−Nc)/[exp(−Nc) + ff·(1 − exp(−Nc))].
-/

open Real

namespace CollisionsInAThreeGratingSodium

/-- For a kick between the first two gratings, the phase shift Kg·(−2δ₂ + δ₃) equals q times the path separation hb·Kg·t/m1 at the time of the kick. -/
theorem kick_phase_shift_eq_q_mul_path_separation (t tau q Kg m1 hb : ℝ) (ht : 0 < t) (htau : 0 < tau) (hq : 0 < q) (hKg : 0 < Kg)
    (hm1 : 0 < m1) (hhb : 0 < hb) :
    Kg * ((-2) * hb * q * (tau - t) / m1 + hb * q * (2 * tau - t) / m1) = q * hb * Kg * t / m1 := by
  ring

/-- For positive Nc and ff, the derivative of ln(V/V₀) with respect to the mean collision number Nc is −ff/[ff + (1 − ff)·exp(−Nc)]. -/
theorem slope_of_log_visibility_against_collision_number (Nc ff : ℝ) (hNc : 0 < Nc) (hff : 0 < ff) (hne : exp (-Nc) + ff * (1 - exp (-Nc)) ≠ 0)
    (hne1 : ff + (1 - ff) * exp (-Nc) ≠ 0) :
    deriv (fun Nc ↦ log (exp (-Nc) / (exp (-Nc) + ff * (1 - exp (-Nc))))) Nc = (-ff) / (ff + (1 - ff) * exp (-Nc)) := by
  have hder : HasDerivAt (fun Nc ↦ log (exp (-Nc) / (exp (-Nc) + ff * (1 - exp (-Nc))))) _ Nc :=
    ((hasDerivAt_id' _).fun_neg.exp.fun_div ((hasDerivAt_id' _).fun_neg.exp.fun_add (((hasDerivAt_id' _).fun_neg.exp.const_sub 1).const_mul ff)) hne).log (by positivity)
  rw [hder.deriv]
  simp only [Real.exp_add, Real.exp_sub, Real.exp_neg]
  field_simp
  ring

end CollisionsInAThreeGratingSodium
